import Mathlib

/-!
# Newton's method after a bias step: scalar comparison and a one-unknown model

A discretised device obeys G(x) = V b, with unknowns x, applied bias V and a constant vector b. After a bias step, Newton's method starts at the old solution x₀. The constant w > 0 is a Lipschitz constant of J(x₀)⁻¹J(x) on a ball around x₀, where J is the Jacobian of G. The length of the first Newton correction is eta. The Newton steps are compared with those for the scalar polynomial p(t) = w t²/2 − t + eta, whose derivative is w t − 1; t is a scalar iterate. The one-unknown model has G(x) = x − w x²/2 and b = 1, so its equation is x − w x²/2 = V.
-/

open Real

namespace NewtonSMethodAfterABias

/-- After one Newton step from t > 0 with w t ≠ 1, the comparison polynomial p has the value w/2 times the square of that step. -/
theorem comparison_polynomial_after_newton_step (w t eta : ℝ) (hw : 0 < w) (ht : 0 < t) (heta : 0 < eta) (hne : w * t - 1 ≠ 0) :
    w * (t - (w * t ^ 2 / 2 - t + eta) / (w * t - 1)) ^ 2 / 2 - (t - (w * t ^ 2 / 2 - t + eta) / (w * t - 1)) + eta = w / 2 * ((w * t ^ 2 / 2 - t + eta) / (w * t - 1)) ^ 2 := by
  field_simp
  ring

/-- In the one-unknown model, the solution x = 1/w belongs to the bias V = 1/(2w). -/
theorem one_unknown_model_bias_at_inverse_w (w : ℝ) (hw : 0 < w) :
    1 / w - w * (1 / w) ^ 2 / 2 = 1 / (2 * w) := by
  field_simp
  ring

end NewtonSMethodAfterABias
